import Mathlib

/-!
# Error propagation for dopant parameters inferred from threshold-voltage statistics

Transistors differ only in the number and positions of their acceptors, which are Poisson distributed with uniform mean doping and fully ionised. The depletion edge is sharp, threshold is defined by a fixed surface potential, and each dopant's charge is averaged over the gate area. To leading order in large M, the mean number of dopants in the depletion layer, the threshold voltage's skewness y and standard deviation z give M = 3/(4y²). The largest shift from one dopant is then g₀ = 2yz, and the depletion charge contributes B = Mg₀ = 3z/(2y) to the threshold. These formulas are taken as given.

The symbols p and s are the relative standard errors of y and z, so yp and zs are the absolute ones. These errors are small and independent, so their first-order contributions add in quadrature. All four variables are positive; log is the natural logarithm.
-/

open Real

namespace ErrorPropagationForDopantParametersInferred

/-- For the inferred mean dopant number M = 3/(4y²), the logarithmic sensitivity to the skewness, y · d(ln M)/dy, equals −2. -/
theorem dopant_number_log_sensitivity_to_skewness_eq_neg_two (y : ℝ) (hy : 0 < y) :
    y * deriv (fun y ↦ log (3 / (4 * y ^ 2))) y = -2 := by
  have hder : HasDerivAt (fun y ↦ log (3 / (4 * y ^ 2))) _ y :=
    ((hasDerivAt_const _ 3).fun_div (((hasDerivAt_id' _).fun_pow 2).const_mul 4) (by positivity)).log (by positivity)
  rw [hder.deriv]
  field_simp
  ring

/-- For the largest single-dopant shift g₀ = 2yz, the squares of the first-order relative error contributions from the skewness, yp · ∂(ln g₀)/∂y, and from the standard deviation, zs · ∂(ln g₀)/∂z, sum to p² + s². -/
theorem largest_dopant_shift_squared_relative_error (y z p s : ℝ) (hy : 0 < y) (hz : 0 < z) (hp : 0 < p) (hs : 0 < s) :
    (y * p * deriv (fun y ↦ log (2 * y * z)) y) ^ 2 + (z * s * deriv (fun z ↦ log (2 * y * z)) z) ^ 2 = p ^ 2 + s ^ 2 := by
  have hder1 : HasDerivAt (fun y ↦ log (2 * y * z)) _ y :=
    (((hasDerivAt_id' _).const_mul 2).mul_const z).log (by positivity)
  have hder2 : HasDerivAt (fun z ↦ log (2 * y * z)) _ z :=
    ((hasDerivAt_id' _).const_mul (2 * y)).log (by positivity)
  rw [hder1.deriv, hder2.deriv]
  field_simp

/-- For the depletion charge's contribution B = 3z/(2y) to the threshold voltage, the squares of the first-order relative error contributions from the skewness, yp · ∂(ln B)/∂y, and from the standard deviation, zs · ∂(ln B)/∂z, sum to p² + s². -/
theorem depletion_charge_voltage_squared_relative_error (y z p s : ℝ) (hy : 0 < y) (hz : 0 < z) (hp : 0 < p) (hs : 0 < s) :
    (y * p * deriv (fun y ↦ log (3 * z / (2 * y))) y) ^ 2 + (z * s * deriv (fun z ↦ log (3 * z / (2 * y))) z) ^ 2 = p ^ 2 + s ^ 2 := by
  have hder1 : HasDerivAt (fun y ↦ log (3 * z / (2 * y))) _ y :=
    ((hasDerivAt_const _ (3 * z)).fun_div ((hasDerivAt_id' _).const_mul 2) (by positivity)).log (by positivity)
  have hder2 : HasDerivAt (fun z ↦ log (3 * z / (2 * y))) _ z :=
    (((hasDerivAt_id' _).const_mul 3).div_const (2 * y)).log (by positivity)
  rw [hder1.deriv, hder2.deriv]
  field_simp
  ring

end ErrorPropagationForDopantParametersInferred
